import Mathlib

/-!
# Steady state and relaxation of a mixed surface zone in cyclic SiGe etching

Si₁₋ₓGeₓ with bulk Ge fraction x is etched in cycles. In the model, a surface zone of m atoms per area, fully mixed before each cycle, has Ge fraction g. One cycle removes a(1−g) Si atoms and bg Ge atoms per area, in total R = a(1−g) + bg. The zone then refills with bulk material, its only exchange with the bulk, so mg changes by xR − bg. The constants a, b, m are positive, and a/b is the selectivity.

With Ds = ax + b(1−x), gs = ax/Ds is the steady Ge fraction, Rs = ab/Ds the steady removal per cycle and area, and kap = Ds/m the fraction by which each cycle shrinks the distance of g from gs. The parameter us = (a/b)x/(1−x) is the selectivity times the bulk Ge-to-Si ratio. Denominators are taken as nonzero.
-/

open Real

namespace SteadyStateAndRelaxationOfA

/-- The Ge supplied by refilling minus the Ge removed in one cycle, xR − bg, equals ax − Ds·g. -/
theorem net_ge_gain_per_cycle (a b x g Ds : ℝ) (ha : 0 < a) (hb : 0 < b) (hx : 0 < x) (hg : 0 < g)
    (eDs : Ds = a * x + b * (1 - x)) :
    x * (a * (1 - g) + b * g) - b * g = a * x - Ds * g := by
  subst eDs
  ring

/-- Exchanging the roles of Si and Ge, (a, b, x, g) → (b, a, 1−x, 1−g), turns the net gain ax − Ds·g into its negative. -/
theorem si_ge_exchange_reverses_net_gain (a b x g Ds : ℝ) (ha : 0 < a) (hb : 0 < b) (hx : 0 < x) (hg : 0 < g)
    (eDs : Ds = a * x + b * (1 - x)) :
    b * (1 - x) - (b * (1 - x) + a * x) * (1 - g) = -(a * x - Ds * g) := by
  subst eDs
  ring

/-- The relaxation fraction per cycle is kap = ε(x + (1−x)/s), where ε = a/m and s = a/b is the selectivity. -/
theorem relaxation_fraction_in_dimensionless_groups (a b m x Ds kap : ℝ) (ha : 0 < a) (hb : 0 < b) (hm : 0 < m) (hx : 0 < x)
    (eDs : Ds = a * x + b * (1 - x)) (ekap : kap = Ds / m) :
    kap = a / m * (x + (1 - x) / (a / b)) := by
  subst ekap eDs
  field_simp

/-- At the steady Ge fraction gs, one cycle removes Rs = ab/Ds atoms per area, Si and Ge together. -/
theorem removal_at_steady_ge_fraction (a b x Ds Rs gs : ℝ) (ha : 0 < a) (hb : 0 < b) (hx : 0 < x) (hne : Ds ≠ 0)
    (eDs : Ds = a * x + b * (1 - x)) (eRs : Rs = a * b / Ds) (egs : gs = a * x / Ds) :
    a * (1 - gs) + b * gs = Rs := by
  subst egs eRs eDs
  field_simp
  ring

/-- In the steady state, the Ge fraction of the removed material, b·gs/Rs, equals the bulk Ge fraction x. -/
theorem steady_removal_has_bulk_composition (a b x Ds Rs gs : ℝ) (ha : 0 < a) (hb : 0 < b) (hx : 0 < x) (hne : Ds ≠ 0)
    (hne1 : Rs ≠ 0) (eDs : Ds = a * x + b * (1 - x)) (eRs : Rs = a * b / Ds)
    (egs : gs = a * x / Ds) :
    b * gs / Rs = x := by
  subst egs eRs eDs
  field_simp

/-- The steady Ge fraction of the zone equals us/(1 + us). -/
theorem steady_ge_fraction_in_terms_of_us (a b x Ds gs us : ℝ) (ha : 0 < a) (hb : 0 < b) (hx : 0 < x) (hne : Ds ≠ 0)
    (hne1 : 1 - x ≠ 0) (hne2 : 1 + us ≠ 0) (eDs : Ds = a * x + b * (1 - x))
    (egs : gs = a * x / Ds) (eus : us = a / b * x / (1 - x)) :
    gs = us / (1 + us) := by
  subst eus egs eDs
  grind

/-- The steady removal per cycle and area equals a/(1−x) divided by 1 + us. -/
theorem steady_removal_in_terms_of_us (a b x Ds Rs us : ℝ) (ha : 0 < a) (hb : 0 < b) (hx : 0 < x) (hne : Ds ≠ 0)
    (hne1 : 1 - x ≠ 0) (hne2 : 1 + us ≠ 0) (eDs : Ds = a * x + b * (1 - x))
    (eRs : Rs = a * b / Ds) (eus : us = a / b * x / (1 - x)) :
    Rs = a / (1 - x) / (1 + us) := by
  subst eus eRs eDs
  grind

/-- The inverse relaxation fraction 1/kap equals m/(b(1−x)) divided by 1 + us. -/
theorem inverse_relaxation_fraction_in_terms_of_us (a b m x Ds kap us : ℝ) (ha : 0 < a) (hb : 0 < b) (hm : 0 < m) (hx : 0 < x)
    (hne : 1 - x ≠ 0) (hne1 : kap ≠ 0) (hne2 : 1 + us ≠ 0) (hne3 : b * (1 - x) ≠ 0)
    (eDs : Ds = a * x + b * (1 - x)) (ekap : kap = Ds / m) (eus : us = a / b * x / (1 - x)) :
    1 / kap = m / (b * (1 - x)) / (1 + us) := by
  subst eus ekap eDs
  field_simp
  ring

/-- The steady Ge fraction of the zone equals 1/(1 + 1/us). -/
theorem steady_ge_fraction_in_terms_of_inverse_us (a b x Ds gs us : ℝ) (ha : 0 < a) (hb : 0 < b) (hx : 0 < x) (hne : Ds ≠ 0)
    (hne1 : 1 - x ≠ 0) (hne2 : 1 + 1 / us ≠ 0) (hne3 : us ≠ 0)
    (eDs : Ds = a * x + b * (1 - x)) (egs : gs = a * x / Ds) (eus : us = a / b * x / (1 - x)) :
    gs = 1 / (1 + 1 / us) := by
  subst eus egs eDs
  field_simp

/-- The steady removal per cycle and area equals b/x divided by 1 + 1/us. -/
theorem steady_removal_in_terms_of_inverse_us (a b x Ds Rs us : ℝ) (ha : 0 < a) (hb : 0 < b) (hx : 0 < x) (hne : Ds ≠ 0)
    (hne1 : 1 - x ≠ 0) (hne2 : 1 + 1 / us ≠ 0) (hne3 : us ≠ 0)
    (eDs : Ds = a * x + b * (1 - x)) (eRs : Rs = a * b / Ds) (eus : us = a / b * x / (1 - x)) :
    Rs = b / x / (1 + 1 / us) := by
  subst eus eRs eDs
  field_simp

/-- The inverse relaxation fraction 1/kap equals m/(ax) divided by 1 + 1/us. -/
theorem inverse_relaxation_fraction_in_terms_of_inverse_us (a b m x Ds kap us : ℝ) (ha : 0 < a) (hb : 0 < b) (hm : 0 < m) (hx : 0 < x)
    (hne : 1 - x ≠ 0) (hne1 : kap ≠ 0) (hne2 : 1 + 1 / us ≠ 0) (hne3 : us ≠ 0)
    (eDs : Ds = a * x + b * (1 - x)) (ekap : kap = Ds / m) (eus : us = a / b * x / (1 - x)) :
    1 / kap = m / (a * x) / (1 + 1 / us) := by
  subst eus ekap eDs
  field_simp

/-- At Ge fraction g, the removal per cycle and area equals its steady value Rs plus (a − b)(gs − g). -/
theorem removal_linear_in_deviation_from_steady_fraction (a b x g Ds Rs gs : ℝ) (ha : 0 < a) (hb : 0 < b) (hx : 0 < x) (hg : 0 < g) (hne : Ds ≠ 0)
    (eDs : Ds = a * x + b * (1 - x)) (eRs : Rs = a * b / Ds) (egs : gs = a * x / Ds) :
    a * (1 - g) + b * g = Rs + (a - b) * (gs - g) := by
  subst egs eRs eDs
  field_simp
  ring

end SteadyStateAndRelaxationOfA
